import Mathlib

/-!
# Potential of an isolated string segment during a word-line fall

A segment of a vertical polysilicon string lies between two end cells of threshold vv. The common word-line voltage falls at the constant rate rr > 0 to zero. When it reaches vv, the end cells turn off and isolate the segment at potential 0. The segment has capacitance cg to the word lines, capacitance cp to surroundings at fixed potential, and a linear leakage conductance gl to 0 V.

The time since isolation is t, and ph is the segment potential at t. When the word lines reach zero, the segment potential is −ms. The number xs = vv·gl/(rr·(cg + cp)) is the time from isolation to that moment, divided by the leakage time constant (cg + cp)/gl. The abbreviation ss stands for xs/(exp(xs) − 1).
-/

open Real

namespace PotentialOfAnIsolatedStringSegment

/-- The potential −(cg·rr/gl)·(1 − exp(−t·gl/(cg + cp))) satisfies the charge balance of the isolated segment: the capacitive currents to the word lines and to the surroundings add up to −gl·ph. -/
theorem segment_potential_satisfies_charge_balance (t cg cp gl rr ph : ℝ) (ht : 0 < t) (hcg : 0 < cg) (hcp : 0 < cp) (hgl : 0 < gl)
    (hrr : 0 < rr) (eph : ph = (-(cg * rr / gl)) * (1 - exp ((-t) * gl / (cg + cp)))) :
    cg * (deriv (fun t ↦ (-(cg * rr / gl)) * (1 - exp ((-t) * gl / (cg + cp)))) t + rr) + cp * deriv (fun t ↦ (-(cg * rr / gl)) * (1 - exp ((-t) * gl / (cg + cp)))) t = (-gl) * ph := by
  subst eph
  have hder : HasDerivAt (fun t ↦ (-(cg * rr / gl)) * (1 - exp ((-t) * gl / (cg + cp)))) _ t :=
    ((((hasDerivAt_id' _).fun_neg.mul_const gl).div_const (cg + cp)).exp.const_sub 1).const_mul (-(cg * rr / gl))
  rw [hder.deriv]
  field_simp
  ring

/-- The logarithmic derivative of the final potential magnitude ms with respect to the end-cell threshold vv is ss, with the capacitances, the leakage conductance and the fall rate held fixed. -/
theorem log_sensitivity_to_threshold (cg cp gl rr vv xs ms ss : ℝ) (hcg : 0 < cg) (hcp : 0 < cp) (hgl : 0 < gl) (hrr : 0 < rr)
    (hvv : 0 < vv) (hne : exp xs - 1 ≠ 0) (hne1 : ms ≠ 0)
    (exs : xs = vv * gl / (rr * (cg + cp))) (ems : ms = cg * rr / gl * (1 - exp (-xs)))
    (ess : ss = xs / (exp xs - 1)) :
    vv * deriv (fun vv ↦ cg * rr / gl * (1 - exp (-(vv * gl / (rr * (cg + cp)))))) vv / ms = ss := by
  subst ess ems exs
  have hder : HasDerivAt (fun vv ↦ cg * rr / gl * (1 - exp (-(vv * gl / (rr * (cg + cp)))))) _ vv :=
    ((((hasDerivAt_id' _).mul_const gl).div_const (rr * (cg + cp))).fun_neg.exp.const_sub 1).const_mul (cg * rr / gl)
  rw [hder.deriv]
  simp only [Real.exp_add, Real.exp_sub, Real.exp_neg]
  field_simp

/-- The logarithmic derivative of the final potential magnitude ms with respect to the total capacitance cg + cp is −ss, when only cp varies. -/
theorem log_sensitivity_to_total_capacitance (cg cp gl rr vv xs ms ss : ℝ) (hcg : 0 < cg) (hcp : 0 < cp) (hgl : 0 < gl) (hrr : 0 < rr)
    (hvv : 0 < vv) (hne : exp xs - 1 ≠ 0) (hne1 : ms ≠ 0)
    (exs : xs = vv * gl / (rr * (cg + cp))) (ems : ms = cg * rr / gl * (1 - exp (-xs)))
    (ess : ss = xs / (exp xs - 1)) :
    (cg + cp) * deriv (fun cp ↦ cg * rr / gl * (1 - exp (-(vv * gl / (rr * (cg + cp)))))) cp / ms = -ss := by
  subst ess ems exs
  have hder : HasDerivAt (fun cp ↦ cg * rr / gl * (1 - exp (-(vv * gl / (rr * (cg + cp)))))) _ cp :=
    (((hasDerivAt_const _ (vv * gl)).fun_div (((hasDerivAt_id' _).const_add cg).const_mul rr) (by positivity)).fun_neg.exp.const_sub 1).const_mul (cg * rr / gl)
  rw [hder.deriv]
  simp only [Real.exp_add, Real.exp_sub, Real.exp_neg]
  field_simp
  ring

end PotentialOfAnIsolatedStringSegment
